import Mathlib

/-!
# Anharmonic and vibration–rotation sums in the Born–Oppenheimer expansion of a diatomic molecule

A diatomic molecule in an isolated ¹Σ state, with reduced mass μ, vibrates about the bond length Rₑ in the potential a₀x²(1 + a₁x + a₂x²), where x = (R − Rₑ)/Rₑ. Anharmonicity and rotation are treated as perturbations of the harmonic oscillator ħω(p² + q²)/2, where q is the scaled displacement. The oscillator's matrix elements and the perturbation formulas are taken as given; the theorems are the algebra that simplifies them.

The symbol v is the vibrational quantum number, treated here as a positive real number. B is the rotational constant ħ²/(2μRₑ²), an energy. The symbol b is the dimensionless parameter of the Morse potential D(1 − e^(−bx))², whose expansion has a₁ = −b and a₂ = 7b²/12. Energy denominators are the energy of level v minus that of the intermediate level, in units of ħω.
-/

open Real

namespace AnharmonicAndVibrationRotationSumsIn

/-- The squared matrix elements of q² from level v to v + 2, v and v − 2, whose sum is the expectation value of q⁴, add up to 3(v + ½)²/2 + 3/8. -/
theorem sum_of_squared_q2_elements (v : ℝ) (hv : 0 < v) :
    (v + 1) * (v + 2) / 4 + (v + 1 / 2) ^ 2 + v * (v - 1) / 4 = 3 * (v + 1 / 2) ^ 2 / 2 + 3 / 8 := by
  ring

/-- The squared matrix elements of q³ from level v to v + 3, v + 1, v − 1 and v − 3, divided by the energy denominators −3, −1, +1 and +3, add up to −(30(v + ½)² + 7/2)/8. -/
theorem cubic_term_second_order_sum (v : ℝ) (hv : 0 < v) :
    (-(v + 1)) * (v + 2) * (v + 3) / 24 - 9 * (v + 1) ^ 3 / 8 + 9 * v ^ 3 / 8 + v * (v - 1) * (v - 2) / 24 = (-(30 * (v + 1 / 2) ^ 2 + 7 / 2)) / 8 := by
  ring

/-- With the Morse values a₁ = −b and a₂ = 7b²/12, the coefficient (3B/2)(a₂ − 5a₁²/4) of (v + ½)² in the anharmonic energy equals −Bb². -/
theorem anharmonic_coefficient_for_morse_potential (B b : ℝ) (hB : 0 < B) (hb : 0 < b) :
    3 * B / 2 * (7 * b ^ 2 / 12 - 5 * b ^ 2 / 4) = (-B) * b ^ 2 := by
  ring

/-- The second-order cross sum of q (from the rotational term) and q³ (from the cubic term), taken over the levels v + 1 and v − 1 and doubled for the two orderings, equals −3(v + ½). -/
theorem vibration_rotation_cross_term_sum (v : ℝ) (hv : 0 < v) :
    2 * ((-3) * (v + 1) ^ 2 / 4 + 3 * v ^ 2 / 4) = (-3) * (v + 1 / 2) := by
  ring

end AnharmonicAndVibrationRotationSumsIn
